import Mathlib

/-!
# HCl etching of amorphous and crystalline silicon: temperature slopes of the equilibrium pressures and strain energy

Silicon reacts by Si(s) + 2 HCl ⇌ SiCl₂ + H₂. Gases are ideal; q is the fixed product of the SiCl₂ and H₂ pressures, th temperature, kk Boltzmann's constant. For the crystal, a1 and s1 are the standard reaction enthalpy and entropy; a2 and s2 are amorphous silicon's excess enthalpy and entropy. All four are per atom and temperature-independent. The equilibrium HCl pressures are P_c = √(q·exp((a1 − th·s1)/(kk·th))) for the crystal and P_a = P_c·exp(−(a2 − th·s2)/(2·kk·th)) for amorphous silicon. For P_a < P < P_c, HCl at pressure P drives amorphous etching and crystal growth.

A linearly elastic (001) layer with elastic constants b11 = C₁₁ and b12 = C₁₂, in-plane biaxial strain ee and normal strain zz has energy density u = (b11 + b12)·ee² + 2·b12·ee·zz + b11·zz²/2. All variables except zz are assumed positive.
-/

open Real

namespace HclEtchingOfAmorphousAndCrystalline

/-- At fixed SiCl₂ and H₂ pressures, the derivative of ln P_c with respect to the temperature th is −a1/(2·kk·th²), independent of the reaction entropy. -/
theorem crystal_log_equilibrium_pressure_temperature_slope (th kk a1 s1 q : ℝ) (hth : 0 < th) (hkk : 0 < kk) (ha1 : 0 < a1) (hs1 : 0 < s1)
    (hq : 0 < q) :
    deriv (fun th ↦ log (√(q * exp ((a1 - th * s1) / (kk * th))))) th = (-a1) / (2 * kk * th ^ 2) := by
  have hder : HasDerivAt (fun th ↦ log (√(q * exp ((a1 - th * s1) / (kk * th))))) _ th :=
    ((((((hasDerivAt_id' _).mul_const s1).const_sub a1).fun_div ((hasDerivAt_id' _).const_mul kk) (by positivity)).exp.const_mul q).sqrt (by positivity)).log (by positivity)
  rw [hder.deriv]
  field_simp
  rw [Real.sq_sqrt (by positivity)]
  ring

/-- At fixed SiCl₂ and H₂ pressures, the derivative of ln P_a with respect to the temperature th is −(a1 − a2)/(2·kk·th²), independent of both entropies. -/
theorem amorphous_log_equilibrium_pressure_temperature_slope (th kk a1 s1 a2 s2 q : ℝ) (hth : 0 < th) (hkk : 0 < kk) (ha1 : 0 < a1) (hs1 : 0 < s1)
    (ha2 : 0 < a2) (hs2 : 0 < s2) (hq : 0 < q) :
    deriv (fun th ↦ log (√(q * exp ((a1 - th * s1) / (kk * th))) * exp ((-(a2 - th * s2)) / (2 * kk * th)))) th = (-(a1 - a2)) / (2 * kk * th ^ 2) := by
  have hder : HasDerivAt (fun th ↦ log (√(q * exp ((a1 - th * s1) / (kk * th))) * exp ((-(a2 - th * s2)) / (2 * kk * th)))) _ th :=
    (((((((hasDerivAt_id' _).mul_const s1).const_sub a1).fun_div ((hasDerivAt_id' _).const_mul kk) (by positivity)).exp.const_mul q).sqrt (by positivity)).fun_mul ((((hasDerivAt_id' _).mul_const s2).const_sub a2).fun_neg.fun_div ((hasDerivAt_id' _).const_mul (2 * kk)) (by positivity)).exp).log (by positivity)
  rw [hder.deriv]
  field_simp
  rw [Real.sq_sqrt (by positivity)]
  ring

/-- At fixed in-plane strain, the derivative of the elastic energy density u with respect to the normal strain zz vanishes at zz = −2·b12·ee/b11. The equation is written with b11 added to both sides. -/
theorem elastic_energy_stationary_in_normal_strain (b11 b12 ee : ℝ) (hb11 : 0 < b11) (hb12 : 0 < b12) (hee : 0 < ee) :
    deriv (fun zz ↦ (b11 + b12) * ee ^ 2 + 2 * b12 * ee * zz + b11 * zz ^ 2 / 2) ((-2) * b12 * ee / b11) + b11 = b11 := by
  have hder : HasDerivAt (fun zz ↦ (b11 + b12) * ee ^ 2 + 2 * b12 * ee * zz + b11 * zz ^ 2 / 2) _ ((-2) * b12 * ee / b11) :=
    (((hasDerivAt_id' _).const_mul (2 * b12 * ee)).const_add ((b11 + b12) * ee ^ 2)).fun_add ((((hasDerivAt_id' _).fun_pow 2).const_mul b11).div_const 2)
  rw [hder.deriv]
  grind

/-- At the normal strain zz = −2·b12·ee/b11, the elastic energy density equals M·ee², with the biaxial modulus M = b11 + b12 − 2·b12²/b11. -/
theorem elastic_energy_eq_biaxial_modulus_mul_strain_sq (b11 b12 ee : ℝ) (hb11 : 0 < b11) (hb12 : 0 < b12) (hee : 0 < ee) :
    (b11 + b12) * ee ^ 2 + 2 * b12 * ee * ((-2) * b12 * ee / b11) + b11 * ((-2) * b12 * ee / b11) ^ 2 / 2 = (b11 + b12 - 2 * b12 ^ 2 / b11) * ee ^ 2 := by
  field_simp
  ring

end HclEtchingOfAmorphousAndCrystalline
